import Mathlib

/-!
# Pressure correction and ionisation response in the finite-temperature Thomas–Fermi model

In the finite-temperature Thomas–Fermi model (Hartree units, k_B = 1), a nucleus of charge Zs sits at the centre of a neutral sphere of radius Rs and volume Ω = 4πRs³/3. The electrons have temperature T and chemical potential μ, with the potential zero at the boundary. The mean ionisation Z* is the boundary electron density times Ω.

Let s_T, s_Ω and ks be the derivatives of ln Z* with respect to ln T, ln Ω and ln Zs, each with the other two variables fixed. The scaled Poisson equation determines ψ₀ = Zs/(Rs·T) from a = (4√2/π)Rs²√T and η = μ/T; Ls is ∂ln ψ₀/∂ln a at fixed η. The model's relations s_T = 3/2 − ks(1 + Ls/2) and s_Ω = 1 − ks(1 + 2Ls)/3 are taken as given.
-/

open Real

namespace PressureCorrectionAndIonisationResponseIn

/-- For positive Zs and Rs, minus the derivative of the energy −9Zs²/(10Rs) with respect to Rs, divided by the surface area 4πRs², equals −3Zs²/(10RsΩ). This is the expression for the first-order Coulomb correction to the pressure of the uniform electron gas. -/
theorem pressure_correction_eq_neg_volume_derivative_of_energy (Zs Rs : ℝ) (hZs : 0 < Zs) (hRs : 0 < Rs) :
    (-deriv (fun Rs ↦ (-9) * Zs ^ 2 / (10 * Rs)) Rs) / (4 * π * Rs ^ 2) = (-3) * Zs ^ 2 / (10 * Rs * (4 * π * Rs ^ 3 / 3)) := by
  have hder : HasDerivAt (fun Rs ↦ (-9) * Zs ^ 2 / (10 * Rs)) _ Rs :=
    (hasDerivAt_const _ ((-9) * Zs ^ 2)).fun_div ((hasDerivAt_id' _).const_mul 10) (by positivity)
  rw [hder.deriv]
  ring

/-- For positive ks and Ls, the expressions s_T = 3/2 − ks(1 + Ls/2) and s_Ω = 1 − ks(1 + 2Ls)/3 satisfy the corresponding-states relation 1 + s_Ω − (4/3)s_T = ks. -/
theorem ionisation_derivatives_satisfy_scaling_relation (ks Ls : ℝ) (hks : 0 < ks) (hLs : 0 < Ls) :
    1 + (1 - ks * (1 + 2 * Ls) / 3) - 4 / 3 * (3 / 2 - ks * (1 + Ls / 2)) = ks := by
  ring

end PressureCorrectionAndIonisationResponseIn
